import Mathlib

/-!
# Periodic orbits under a sech² barrier: action, energy and period

In the instanton description of tunnelling, a particle moves periodically in imaginary time on the inverted potential. Here the barrier is V(s) = x sech²(s/a), where s is the position along the path and a is a fixed length. The symbol x is the barrier height, and y is the period of small oscillations about the top of the barrier, in the inverted potential.

In the theorem on the abbreviated action, q is the orbit's energy. In the other two theorems, q is its imaginary-time period.

These formulas for the orbit are taken as given: at energy E the abbreviated action is W = 2yx(1 − √(E/x)) and the period is y/√(E/x). At period τ the energy is E = xy²/τ² and the full action is S = W + Eτ = xy(2 − y/τ).
-/

open Real

namespace PeriodicOrbitsUnderASechBarrier

/-- The derivative of the abbreviated action with respect to the energy is minus the period of the orbit. -/
theorem deriv_abbreviated_action_eq_neg_period (x y q : ℝ) (hx : 0 < x) (hy : 0 < y) (hq : 0 < q) :
    deriv (fun q ↦ 2 * y * x * (1 - √(q / x))) q = (-y) / √(q / x) := by
  have hder : HasDerivAt (fun q ↦ 2 * y * x * (1 - √(q / x))) _ q :=
    ((((hasDerivAt_id' _).div_const x).sqrt (by positivity)).const_sub 1).const_mul (2 * y * x)
  rw [hder.deriv]
  field_simp

/-- Minus the derivative of the orbit's energy with respect to its period equals twice the energy divided by the period. -/
theorem neg_deriv_energy_eq_two_mul_energy_div_period (x y q : ℝ) (hx : 0 < x) (hy : 0 < y) (hq : 0 < q) :
    -deriv (fun q ↦ x * y ^ 2 / q ^ 2) q = 2 * (x * y ^ 2 / q ^ 2) / q := by
  have hder : HasDerivAt (fun q ↦ x * y ^ 2 / q ^ 2) _ q :=
    (hasDerivAt_const _ (x * y ^ 2)).fun_div ((hasDerivAt_id' _).fun_pow 2) (by positivity)
  rw [hder.deriv]
  field_simp
  ring

/-- The derivative of the full action with respect to the period is the energy of the orbit. -/
theorem deriv_action_eq_energy (x y q : ℝ) (hx : 0 < x) (hy : 0 < y) (hq : 0 < q) :
    deriv (fun q ↦ x * y * (2 - y / q)) q = x * y ^ 2 / q ^ 2 := by
  have hder : HasDerivAt (fun q ↦ x * y * (2 - y / q)) _ q :=
    (((hasDerivAt_const _ y).fun_div (hasDerivAt_id' _) (by positivity)).const_sub 2).const_mul (x * y)
  rw [hder.deriv]
  ring

end PeriodicOrbitsUnderASechBarrier
